import Mathlib

/-!
# Pressure saturation of the diffusive NF₃ flux into a via

NF₃, dilute in nitrogen, diffuses in steady state from the mouth of a via to its bottom, where a sink holds the NF₃ concentration at zero. Pressure and temperature are uniform, nitrogen has no net flow, and the side walls consume nothing. The drags of wall and nitrogen are added (Bosanquet sum), which gives the flux per area J = y·Dk·p / (th·L·(1 + p·Dk/A)) at total pressure p. At high pressure it approaches the saturation flux y·A/(th·L).

Here y is the NF₃ mole fraction at the mouth, L the depth of the via, Dk the Knudsen diffusivity of NF₃, A the NF₃–N₂ diffusivity multiplied by p, and th the thermal energy k_B·T. The flux formula is a premise; the theorems evaluate it at two pressures.
-/

open Real

namespace PressureSaturationOfTheDiffusiveNf

/-- At the total pressure A/Dk, the NF₃ flux into the via is half of the saturation flux y·A/(th·L). -/
theorem flux_eq_half_saturation_at_crossover_pressure (L y Dk A th : ℝ) (hL : 0 < L) (hy : 0 < y) (hDk : 0 < Dk) (hA : 0 < A) (hth : 0 < th) :
    y * Dk * (A / Dk) / (th * L * (1 + A / Dk * Dk / A)) = y * A / (2 * th * L) := by
  field_simp
  ring

/-- At the total pressure 9·A/Dk, the NF₃ flux into the via is nine tenths of the saturation flux y·A/(th·L). -/
theorem flux_eq_nine_tenths_saturation_at_nine_times_crossover_pressure (L y Dk A th : ℝ) (hL : 0 < L) (hy : 0 < y) (hDk : 0 < Dk) (hA : 0 < A) (hth : 0 < th) :
    y * Dk * (9 * A / Dk) / (th * L * (1 + 9 * A / Dk * Dk / A)) = 9 * y * A / (10 * th * L) := by
  field_simp
  ring

end PressureSaturationOfTheDiffusiveNf
